import Mathlib

/-!
# Two algebraic steps toward the Ginzburg–Landau gradient coefficient of a superconductor with impurities

Consider a weak-coupling, isotropic s-wave superconductor with elastic, isotropic, nonmagnetic impurity scattering. Here hb is ħ, v the Fermi velocity, ta the scattering time, and en = (2n+1)πk_BT a Matsubara energy. The diffusion constant is D = v²·ta/3.

To first order in the gap Δ and second order in the gauge-invariant gradient Π, the Eilenberger equation gives (2·en − cΠ²)⟨f⟩ = 2Δ. Here ⟨f⟩ is the direction-averaged anomalous Green function and c = (hb·v)²/[3(2·en + hb/ta)].

At the transition temperature T_c, the Ginzburg–Landau gradient coefficient is then proportional to D times the sum over n ≥ 0 of 1/[u²(1 + u·w)]. Here u = 2n+1, and w = 2πk_BT_c·ta/hb is the scattering parameter, which tends to zero in the dirty limit. The theorems are algebraic identities for positive real values of these symbols.
-/

open Real

namespace TwoAlgebraicStepsTowardTheGinzburg

/-- The coefficient (hb·v)²/[3(2·en + hb/ta)] of −Π² equals hb times the energy-dependent diffusion constant D/(1 + 2·en·ta/hb), where D = v²·ta/3. -/
theorem gradient_term_eq_hbar_mul_energy_dependent_diffusion_constant (en hb v ta : ℝ) (hen : 0 < en) (hhb : 0 < hb) (hv : 0 < v) (hta : 0 < ta) :
    (hb * v) ^ 2 / (3 * (2 * en + hb / ta)) = hb * (v ^ 2 * ta / 3) / (1 + 2 * en * ta / hb) := by
  field_simp
  ring

/-- The summand 1/[u²(1 + u·w)] of the gradient coefficient equals its dirty-limit value 1/u² minus the correction w·[1/u − 1/(u + 1/w)]. -/
theorem gradient_coefficient_summand_partial_fractions (u w : ℝ) (hu : 0 < u) (hw : 0 < w) :
    1 / (u ^ 2 * (1 + u * w)) = 1 / u ^ 2 - w * (1 / u - 1 / (u + 1 / w)) := by
  field_simp
  ring

end TwoAlgebraicStepsTowardTheGinzburg
